import Mathlib

/-!
# Torsional levels and shift parameter in deep cosine wells

An internal rotation with angle φ has the Hamiltonian H = −F d²/dφ² + (V/2)(1 − cos nφ), with rotational constant F, barrier V and n equivalent minima. The reduced barrier q = V/(n²F) is large and coupling between wells is dropped. With φ = wξ and w² = 2/(n²√q), each well is a harmonic oscillator of quantum ω = n√(FV), perturbed by −(n²F/12)ξ⁴. To first order, level v has energy ω(v + ½) − n²F(2v² + 2v + 1)/16.

An electronic transition between harmonic wells with equal F and V, shifted by a small angle δ, gives a Poisson progression from v = 0 with mean S = δ²/(2w²).

In the theorems, v is the torsional quantum number, treated as a real variable, and ns, qs and ds stand for n, q and δ.
-/

open Real

namespace TorsionalLevelsAndShiftParameterIn

/-- The squared coefficients of ξ² applied to oscillator state v, namely v(v − 1)/4, (2v + 1)²/4 and (v + 1)(v + 2)/4, whose sum is the mean of ξ⁴, add up to (3/4)(2v² + 2v + 1). -/
theorem quartic_mean_from_squared_coefficients (v : ℝ) :
    (v * (v - 1) + (2 * v + 1) ^ 2 + (v + 1) * (v + 2)) / 4 = 3 * (2 * v ^ 2 + 2 * v + 1) / 4 := by
  ring

/-- In units of n²F, the first-order anharmonic lowering (2v² + 2v + 1)/16 increases by (v + 1)/4 from level v to level v + 1. -/
theorem anharmonic_lowering_increment_linear_in_v (v : ℝ) :
    (2 * (v + 1) ^ 2 + 2 * (v + 1) + 1 - (2 * v ^ 2 + 2 * v + 1)) / 16 = (v + 1) / 4 := by
  ring

/-- For positive n, q and δ, inserting w² = 2/(n²√q) into the shift parameter S = δ²/(2w²) gives S = (nδ)²√q/4. -/
theorem shift_parameter_in_terms_of_reduced_barrier (ns qs ds : ℝ) (hns : 0 < ns) (hqs : 0 < qs) (hds : 0 < ds) :
    ds ^ 2 / (2 * 2 / (ns ^ 2 * √qs)) = (ns * ds) ^ 2 * √qs / 4 := by
  field_simp
  ring

end TorsionalLevelsAndShiftParameterIn
